import Mathlib

/-!
# Elastic energy of a two-phase laminate in a coherent interface

A point in a diffuse coherent interface is modelled as a fine laminate of two linear elastic phases, with volume fraction v of phase 1. Phase 2 has zero stress-free strain.

The mean strain has normal component xn, engineering shear xs and in-plane component xz; d, g and q are the corresponding stress-free strains of phase 1. The isotropic phases have Lamé constants l1, m1 and l2, m2, or l1, m1 for both. Normal strain and shear jump by a1 and a2 (phase 1 minus phase 2).

At equal strain the normal and shear tractions differ by dn and ds (same order). Kn and Ks are the weighted stiffnesses against the jumps.

Energy densities: Wlam for jumps −dn/Kn and −ds/Ks (continuous traction), Wvo for equal strain, ghom for jumps a1, a2, gR for equal stress.

In one dimension, e is the mean strain, e0 phase 1's stress-free strain and Cm the common modulus.
-/

open Real

namespace ElasticEnergyOfATwoPhase

/-- The laminate energy with jumps −dn/Kn and −ds/Ks equals the equal-strain energy minus v(1 − v)(dn²/Kn + ds²/Ks)/2. -/
theorem laminate_energy_eq_equal_strain_energy_sub_relaxation (v xn xs xz d g q l1 m1 l2 m2 Kn Ks dn ds Wlam Wvo : ℝ) (hv : 0 < v) (hxn : 0 < xn)
    (hxs : 0 < xs) (hxz : 0 < xz) (hd : 0 < d) (hg : 0 < g) (hq : 0 < q) (hl1 : 0 < l1)
    (hm1 : 0 < m1) (hl2 : 0 < l2) (hm2 : 0 < m2) (hne : Kn ≠ 0) (hne1 : Ks ≠ 0)
    (eKn : Kn = (1 - v) * (l1 + 2 * m1) + v * (l2 + 2 * m2))
    (eKs : Ks = (1 - v) * m1 + v * m2)
    (edn : dn = (l1 + 2 * m1) * (xn - d) + l1 * (xz - q) - (l2 + 2 * m2) * xn - l2 * xz)
    (eds : ds = m1 * (xs - g) - m2 * xs)
    (eWlam : Wlam = v * (l1 * (xn + (1 - v) * ((-dn) / Kn) - d + xz - q) ^ 2 / 2 + m1 * ((xn + (1 - v) * ((-dn) / Kn) - d) ^ 2 + (xz - q) ^ 2 + (xs + (1 - v) * ((-ds) / Ks) - g) ^ 2 / 2)) + (1 - v) * (l2 * (xn - v * ((-dn) / Kn) + xz) ^ 2 / 2 + m2 * ((xn - v * ((-dn) / Kn)) ^ 2 + xz ^ 2 + (xs - v * ((-ds) / Ks)) ^ 2 / 2)))
    (eWvo : Wvo = v * (l1 * (xn + (1 - v) * 0 - d + xz - q) ^ 2 / 2 + m1 * ((xn + (1 - v) * 0 - d) ^ 2 + (xz - q) ^ 2 + (xs + (1 - v) * 0 - g) ^ 2 / 2)) + (1 - v) * (l2 * (xn - v * 0 + xz) ^ 2 / 2 + m2 * ((xn - v * 0) ^ 2 + xz ^ 2 + (xs - v * 0) ^ 2 / 2))) :
    Wlam = Wvo - v * (1 - v) * (dn ^ 2 / Kn + ds ^ 2 / Ks) / 2 := by
  subst eWvo eWlam eds edn eKs eKn
  field_simp
  ring

/-- In one dimension with a common modulus, the equal-strain energy is the elastic energy of the mean strain measured from v·e0, plus a term Cm·e0²·v(1 − v)/2 that does not depend on the mean strain. -/
theorem equal_strain_energy_complete_square_one_dim (v Cm e e0 : ℝ) (hv : 0 < v) (hCm : 0 < Cm) (he : 0 < e) (he0 : 0 < e0) :
    v * Cm * (e - e0) ^ 2 / 2 + (1 - v) * Cm * e ^ 2 / 2 = Cm * (e - v * e0) ^ 2 / 2 + Cm * e0 ^ 2 * v * (1 - v) / 2 := by
  ring

/-- For phases of common stiffness, the laminate energy with strain jumps a1 and a2 is the equal-stress energy plus v(1 − v) times the elastic energy of the difference between the strain jump and the stress-free strain of phase 1. -/
theorem laminate_energy_eq_equal_stress_energy_add_mismatch (v xn xs xz a1 a2 d g q l1 m1 gR ghom : ℝ) (hv : 0 < v) (hxn : 0 < xn) (hxs : 0 < xs)
    (hxz : 0 < xz) (ha1 : 0 < a1) (ha2 : 0 < a2) (hd : 0 < d) (hg : 0 < g) (hq : 0 < q)
    (hl1 : 0 < l1) (hm1 : 0 < m1)
    (egR : gR = l1 * (xn - v * d + xz - v * q) ^ 2 / 2 + m1 * ((xn - v * d) ^ 2 + (xz - v * q) ^ 2 + (xs - v * g) ^ 2 / 2))
    (eghom : ghom = v * (l1 * (xn + (1 - v) * a1 - d + xz - q) ^ 2 / 2 + m1 * ((xn + (1 - v) * a1 - d) ^ 2 + (xz - q) ^ 2 + (xs + (1 - v) * a2 - g) ^ 2 / 2)) + (1 - v) * (l1 * (xn - v * a1 + xz) ^ 2 / 2 + m1 * ((xn - v * a1) ^ 2 + xz ^ 2 + (xs - v * a2) ^ 2 / 2))) :
    ghom = gR + v * (1 - v) * (l1 * (a1 - d - q) ^ 2 / 2 + m1 * ((a1 - d) ^ 2 + q ^ 2 + (a2 - g) ^ 2 / 2)) := by
  subst eghom egR
  ring

end ElasticEnergyOfATwoPhase
